import Mathlib

/-!
# Stress amplification, swing and gain factor of a piezoelectronic transistor

In a rigid yoke, a piezoelectric actuator (length L, area A, axial Young's modulus Ye at constant field, piezoelectric coefficient d) presses on a piezoresistive film (thickness l, area a, normal stress per normal strain Yr without lateral strain). The response is linear and quasi-static. Vs is the gate voltage, ps the film pressure, ke and kr are the stiffnesses of actuator and film, and lam is the free stroke d·Vs per unit of film pressure.

The film is an undoped semiconductor with Boltzmann statistics. Its gap is Eg at zero pressure and falls by bg per unit pressure; th is the thermal energy kT. Its resistance is taken as proportional to exp(gap/(2·th)), with a prefactor independent of pressure. For the voltage gain, the film is in series with a load resistor, and x is the film resistance divided by the load resistance.
-/

open Real

namespace StressAmplificationSwingAndGainFactor

/-- The film pressure divided by the actuator's blocked pressure Ye·d·Vs/L equals the area ratio A/a times the stiffness fraction kr/(kr + ke). -/
theorem stress_amplification_eq_area_ratio_mul_stiffness_fraction (Vs d a A l L Yr Ye ke kr lam ps : ℝ) (hVs : 0 < Vs) (hd : 0 < d) (ha : 0 < a)
    (hA : 0 < A) (hl : 0 < l) (hL : 0 < L) (hYr : 0 < Yr) (hYe : 0 < Ye)
    (eke : ke = A * Ye / L) (ekr : kr = a * Yr / l) (elam : lam = l / Yr + a * L / (A * Ye))
    (eps : ps = d * Vs / lam) :
    ps / (Ye * d * Vs / L) = A / a * kr / (kr + ke) := by
  subst eps elam ekr eke
  field_simp
  ring

/-- The gate voltage per decade of falling film resistance, computed from the derivative of the decimal logarithm of exp(gap/(2·th)) with respect to gate voltage, equals (2·ln(10)·th/bg)·lam/d. -/
theorem gate_voltage_swing_per_decade (Vs d a A l L Yr Ye Eg bg th lam : ℝ) (hVs : 0 < Vs) (hd : 0 < d) (ha : 0 < a)
    (hA : 0 < A) (hl : 0 < l) (hL : 0 < L) (hYr : 0 < Yr) (hYe : 0 < Ye) (hEg : 0 < Eg)
    (hbg : 0 < bg) (hth : 0 < th)
    (hne : deriv (fun Vs ↦ log (exp ((Eg - bg * (d * Vs / (l / Yr + a * L / (A * Ye)))) / (2 * th))) / log 10) Vs ≠ 0)
    (hne1 : log 10 ≠ 0) (elam : lam = l / Yr + a * L / (A * Ye)) :
    (-1) / deriv (fun Vs ↦ log (exp ((Eg - bg * (d * Vs / (l / Yr + a * L / (A * Ye)))) / (2 * th))) / log 10) Vs = 2 * log 10 * th / bg * lam / d := by
  subst elam
  have hder : HasDerivAt (fun Vs ↦ log (exp ((Eg - bg * (d * Vs / (l / Yr + a * L / (A * Ye)))) / (2 * th))) / log 10) _ Vs :=
    (((((((hasDerivAt_id' _).const_mul d).div_const (l / Yr + a * L / (A * Ye))).const_mul bg).const_sub Eg).div_const (2 * th)).exp.log (by positivity)).div_const (log 10)
  rw [hder.deriv]
  field_simp

/-- For a positive resistance ratio x, the factor x/(1 + x)² in the voltage gain equals 1/4 minus (1 − x)²/(4(1 + x)²). -/
theorem gain_factor_eq_quarter_sub_mismatch_term (x : ℝ) (hx : 0 < x) :
    x / (1 + x) ^ 2 = 1 / 4 - (1 - x) ^ 2 / (4 * (1 + x) ^ 2) := by
  field_simp
  ring

end StressAmplificationSwingAndGainFactor
